import Mathlib

/-!
# Stacking-fault length and lifetime: response to the decay exponent of growth

During oxidation, a stacking fault in silicon grows by capturing self-interstitials and shrinks by a loss process of constant rate R. Its length L starts at zero and, while the fault exists, follows dL/dt = G·(t/τ)⁻ⁿ − R with G, R > 0 and 0 < n < 1. Here τ is a fixed reference time and G is the growth term at t = τ.

In the theorems, n is the decay exponent of the growth term and a = G/R is the ratio of the growth term at τ to the loss rate. The model gives the maximum length L_max = Rτ·(n/(1 − n))·a^(1/n) and the disappearance time t₀ = τ·(a/(1 − n))^(1/n). The theorems start from the logarithms of L_max/(Rτ) and t₀/τ.
-/

open Real

namespace StackingFaultLengthAndLifetimeResponse

/-- At fixed a, the derivative of ln(L_max/(Rτ)) with respect to the decay exponent n is (n/(1 − n) − ln a)/n². -/
theorem deriv_log_max_length_wrt_decay_exponent (a n : ℝ) (ha : 0 < a) (hn : 0 < n) (hne : 1 - n ≠ 0) :
    deriv (fun n ↦ log (n / (1 - n)) + log a / n) n = (n / (1 - n) - log a) / n ^ 2 := by
  have hder : HasDerivAt (fun n ↦ log (n / (1 - n)) + log a / n) _ n :=
    (((hasDerivAt_id' _).fun_div ((hasDerivAt_id' _).const_sub 1) hne).log (by positivity)).fun_add ((hasDerivAt_const _ (log a)).fun_div (hasDerivAt_id' _) (by positivity))
  rw [hder.deriv]
  field_simp
  ring

/-- At fixed a, the derivative of ln(t₀/τ) with respect to the decay exponent n is (n/(1 − n) + ln(1 − n) − ln a)/n². -/
theorem deriv_log_disappearance_time_wrt_decay_exponent (a n : ℝ) (ha : 0 < a) (hn : 0 < n) (hne : 1 - n ≠ 0) :
    deriv (fun n ↦ (log a - log (1 - n)) / n) n = (n / (1 - n) + log (1 - n) - log a) / n ^ 2 := by
  have hder : HasDerivAt (fun n ↦ (log a - log (1 - n)) / n) _ n :=
    ((((hasDerivAt_id' _).const_sub 1).log hne).const_sub (log a)).fun_div (hasDerivAt_id' _) (by positivity)
  rw [hder.deriv]
  ring

end StackingFaultLengthAndLifetimeResponse
